import Mathlib

/-!
# Mulliken population and overlap for two basis functions

A normalised, doubly occupied orbital ψ = aχ₁ + bχ₂ is built from two real, normalised basis functions with overlap s, where 0 < s < 1. With the mixing ratio x = b/a, the Mulliken gross population of χ₂ is N₂(x) = 2x(x + s)/(1 + 2sx + x²), and that of χ₁ is N₁(x) = 2 − N₂(x). The symbol y also denotes a mixing ratio; taking its reciprocal exchanges the coefficients a and b.

For normalised s-type Gaussians proportional to exp(−αr²) and exp(−βr²), with centres a distance R apart, the overlap is s = [2√u/(1 + u)]^(3/2) exp[−ρu/(1 + u)]. Here u = β/α is the exponent ratio, and ρ = αR², written rho, is the dimensionless squared distance. The theorems take these expressions for the population and the overlap as given.
-/

open Real

namespace MullikenPopulationAndOverlapForTwo

/-- For positive overlap s, the derivative of the Mulliken population N₂ with respect to the mixing ratio x equals 2s at x = 0. -/
theorem population_slope_at_zero_mixing (s : ℝ) (hs : 0 < s) (hne : 1 + 2 * s * 0 + 0 ^ 2 ≠ 0) :
    deriv (fun x ↦ 2 * x * (x + s) / (1 + 2 * s * x + x ^ 2)) 0 = 2 * s := by
  have hder : HasDerivAt (fun x ↦ 2 * x * (x + s) / (1 + 2 * s * x + x ^ 2)) _ 0 :=
    (((hasDerivAt_id' _).const_mul 2).fun_mul ((hasDerivAt_id' _).add_const s)).fun_div ((((hasDerivAt_id' _).const_mul (2 * s)).const_add 1).fun_add ((hasDerivAt_id' _).fun_pow 2)) (by positivity)
  rw [hder.deriv]
  ring

/-- For positive overlap s and positive mixing ratio y, the population of χ₂ at the reciprocal ratio is N₂(1/y) = 2 − N₂(y). -/
theorem population_at_reciprocal_mixing (s y : ℝ) (hs : 0 < s) (hy : 0 < y) :
    2 * (1 / y) * (1 / y + s) / (1 + 2 * s * (1 / y) + (1 / y) ^ 2) = 2 - 2 * y * (y + s) / (1 + 2 * s * y + y ^ 2) := by
  field_simp
  ring

/-- For positive overlap s, the population of χ₂ has the derivative dN₂/dx = 2(sx² + 2x + s)/(1 + 2sx + x²)² wherever the denominator is nonzero. -/
theorem population_derivative_with_respect_to_mixing (x s : ℝ) (hs : 0 < s) (hne : 1 + 2 * s * x + x ^ 2 ≠ 0)
    (hne1 : (1 + 2 * s * x + x ^ 2) ^ 2 ≠ 0) :
    deriv (fun x ↦ 2 * x * (x + s) / (1 + 2 * s * x + x ^ 2)) x = 2 * (s * x ^ 2 + 2 * x + s) / (1 + 2 * s * x + x ^ 2) ^ 2 := by
  have hder : HasDerivAt (fun x ↦ 2 * x * (x + s) / (1 + 2 * s * x + x ^ 2)) _ x :=
    (((hasDerivAt_id' _).const_mul 2).fun_mul ((hasDerivAt_id' _).add_const s)).fun_div ((((hasDerivAt_id' _).const_mul (2 * s)).const_add 1).fun_add ((hasDerivAt_id' _).fun_pow 2)) hne
  rw [hder.deriv]
  ring

/-- For equal exponents (u = 1) and ρ > 0, the expression for the overlap of the two Gaussians reduces to exp(−ρ/2). -/
theorem gaussian_overlap_at_equal_exponents (rho : ℝ) (hrho : 0 < rho) :
    (√(2 * √1 / (1 + 1))) ^ 3 * exp ((-rho) * 1 / (1 + 1)) = exp ((-rho) / 2) := by
  ring

end MullikenPopulationAndOverlapForTwo
